import Mathlib

/-!
# Implant profile beneath a linearly tapered mask

Ions enter a substrate through a linearly tapered mask, with the beam normal to the interface. The taper is endless and uniform in the third direction. Mask thickness is expressed as the substrate thickness that uses up the same projected range. Stopping points are Gaussian about their mean, with uncorrelated depth and lateral deviations and the same parameters for all entry points.

x is the depth below the interface, y the lateral position from the mask foot towards thicker mask, and t the slope of the equivalent mask thickness along y. d is the mean equivalent stopping depth measured from the entry point, p the depth straggle and l the lateral straggle (standard deviations). u is the lateral position of the entry point minus y. xi = x + y·t − d, and S2 = p² + l²·t² is the depth variance of the resulting profile, exp(−xi²/(2·S2))/√(2π·S2) per unit dose.
-/

open Real

namespace ImplantProfileBeneathALinearlyTapered

/-- The sum of the squared depth and lateral deviations, each divided by its variance, equals a completed square in the entry-point offset u plus the term xi²/S2, which is independent of u. -/
theorem gaussian_exponent_complete_square (x y t p l d u S2 xi : ℝ) (hx : 0 < x) (hy : 0 < y) (ht : 0 < t) (hp : 0 < p)
    (hl : 0 < l) (hd : 0 < d) (eS2 : S2 = p ^ 2 + l ^ 2 * t ^ 2) (exi : xi = x + y * t - d) :
    (xi + u * t) ^ 2 / p ^ 2 + u ^ 2 / l ^ 2 = S2 / (p ^ 2 * l ^ 2) * (u + l ^ 2 * t * xi / S2) ^ 2 + xi ^ 2 / S2 := by
  subst exi eS2
  field_simp
  ring

/-- For the Gaussian concentration profile per unit dose, the derivative with respect to the lateral position y is t times the derivative with respect to the depth x. -/
theorem lateral_deriv_eq_slope_mul_depth_deriv (x y t p l d : ℝ) (hx : 0 < x) (hy : 0 < y) (ht : 0 < t) (hp : 0 < p) (hl : 0 < l)
    (hd : 0 < d) :
    deriv (fun y ↦ exp ((-(x + y * t - d) ^ 2) / (2 * (p ^ 2 + l ^ 2 * t ^ 2))) / √(2 * π * (p ^ 2 + l ^ 2 * t ^ 2))) y = t * deriv (fun x ↦ exp ((-(x + y * t - d) ^ 2) / (2 * (p ^ 2 + l ^ 2 * t ^ 2))) / √(2 * π * (p ^ 2 + l ^ 2 * t ^ 2))) x := by
  have hder1 : HasDerivAt (fun y ↦ exp ((-(x + y * t - d) ^ 2) / (2 * (p ^ 2 + l ^ 2 * t ^ 2))) / √(2 * π * (p ^ 2 + l ^ 2 * t ^ 2))) _ y :=
    ((((((hasDerivAt_id' _).mul_const t).const_add x).sub_const d).fun_pow 2).fun_neg.div_const (2 * (p ^ 2 + l ^ 2 * t ^ 2))).exp.div_const (√(2 * π * (p ^ 2 + l ^ 2 * t ^ 2)))
  have hder2 : HasDerivAt (fun x ↦ exp ((-(x + y * t - d) ^ 2) / (2 * (p ^ 2 + l ^ 2 * t ^ 2))) / √(2 * π * (p ^ 2 + l ^ 2 * t ^ 2))) _ x :=
    (((((hasDerivAt_id' _).add_const (y * t)).sub_const d).fun_pow 2).fun_neg.div_const (2 * (p ^ 2 + l ^ 2 * t ^ 2))).exp.div_const (√(2 * π * (p ^ 2 + l ^ 2 * t ^ 2)))
  rw [hder1.deriv, hder2.deriv]
  ring

end ImplantProfileBeneathALinearlyTapered
